import Mathlib

/-!
# Nitrogen density in a growing aluminium film that itself pumps N₂

A growing aluminium film of area A takes up nitrogen from Maxwellian N₂ gas. N₂ leaks into the chamber at a constant rate and is removed only by a pump of constant volumetric speed S and, during growth, by the film. An arriving molecule leaves both atoms in the film with probability x. The arriving flux is the gas number density times w = √(kT/(2πm)), with Boltzmann constant k, gas temperature T and molecular mass m.

The following model relations are taken as given. In steady growth the film's nitrogen density is c = c₀/(1 + b). Here c₀ is the estimate using the pressure before growth, and b = xAw/S is the film's pumping speed divided by S. With g = Aw/S, b = gx. Since c₀ is proportional to x, c is proportional to x/(1 + gx) when the other parameters are fixed.
-/

open Real

namespace NitrogenDensityInAGrowingAluminium

/-- For a positive ratio b of the film's pumping speed to the pump's, the density factor c/c₀ = 1/(1 + b) equals its first-order form 1 − b plus the remainder b²/(1 + b). -/
theorem density_factor_eq_first_order_plus_remainder (b : ℝ) (hb : 0 < b) :
    1 / (1 + b) = 1 - b + b ^ 2 / (1 + b) := by
  field_simp
  ring

/-- For positive sticking probability x and fixed positive g = Aw/S, the expression x/(1 + gx), to which the nitrogen density is proportional, has derivative 1/(1 + gx)² with respect to x. -/
theorem deriv_scaled_density_wrt_sticking_probability (x g : ℝ) (hx : 0 < x) (hg : 0 < g) :
    deriv (fun x ↦ x / (1 + g * x)) x = 1 / (1 + g * x) ^ 2 := by
  have hder : HasDerivAt (fun x ↦ x / (1 + g * x)) _ x :=
    (hasDerivAt_id' _).fun_div (((hasDerivAt_id' _).const_mul g).const_add 1) (by positivity)
  rw [hder.deriv]
  ring

end NitrogenDensityInAGrowingAluminium
